import Mathlib

/-!
# Potential profile in an amorphous silicon film with uniform deep states

A gated amorphous silicon film has a deep-state density g, constant in energy and depth. The states are in equilibrium with the source and hold the film's induced charge, and the back surface is field-free. The potential ψ, measured from flat band, then obeys Poisson's equation ψ″ = ψ/Ls². The theorems take as given the profile ψ(x) = ps·cosh((ds − x)/Ls)/cosh(ds/Ls) and evaluate it and its derivative with respect to x at the film's surfaces.

Here x is the depth from the interface with the gate dielectric, ds is the film thickness, ps is the interface potential, es is the film's absolute permittivity, and Ls = √(es/(q²g)) is the screening length, with q the elementary charge. The quantities ds, ps, es and Ls are assumed positive.
-/

open Real

namespace PotentialProfileInAnAmorphousSilicon

/-- At the interface x = 0, the potential profile takes the value ps. -/
theorem potential_at_interface (Ls ds ps : ℝ) (hLs : 0 < Ls) (hds : 0 < ds) (hps : 0 < ps) :
    ps * cosh ((ds - 0) / Ls) / cosh (ds / Ls) = ps := by
  field_simp
  ring

/-- The derivative of the potential profile with respect to depth vanishes at the back surface x = ds, so the electric field there is zero. -/
theorem back_surface_is_field_free (Ls ds ps : ℝ) (hLs : 0 < Ls) (hds : 0 < ds) (hps : 0 < ps) :
    deriv (fun x ↦ ps * cosh ((ds - x) / Ls) / cosh (ds / Ls)) ds = 0 := by
  have hder : HasDerivAt (fun x ↦ ps * cosh ((ds - x) / Ls) / cosh (ds / Ls)) _ ds :=
    ((((hasDerivAt_id' _).const_sub ds).div_const Ls).cosh.const_mul ps).div_const (cosh (ds / Ls))
  rw [hder.deriv]
  norm_num

/-- The electric displacement in the film at the interface, −es·ψ′(0), equals (es/Ls)·tanh(ds/Ls)·ps. -/
theorem displacement_field_at_interface (Ls ds ps es : ℝ) (hLs : 0 < Ls) (hds : 0 < ds) (hps : 0 < ps) (hes : 0 < es) :
    (-es) * deriv (fun x ↦ ps * cosh ((ds - x) / Ls) / cosh (ds / Ls)) 0 = es / Ls * tanh (ds / Ls) * ps := by
  have hder : HasDerivAt (fun x ↦ ps * cosh ((ds - x) / Ls) / cosh (ds / Ls)) _ 0 :=
    ((((hasDerivAt_id' _).const_sub ds).div_const Ls).cosh.const_mul ps).div_const (cosh (ds / Ls))
  rw [hder.deriv]
  simp only [Real.sinh_eq, Real.cosh_eq, Real.tanh_eq_sinh_div_cosh]
  field_simp
  ring

end PotentialProfileInAnAmorphousSilicon
